import Mathlib

/-!
# Two counting identities for a Misra–Gries table that tracks DRAM row activations

A Misra–Gries table with kk counters observes the row activations of a DRAM bank. An activation raises the row's stored count by 1, or inserts an absent row with count 1 if an entry is free. Otherwise a decrement step occurs: all kk counts fall by 1, entries reaching 0 become free, and the activated row is not stored. SS is the sum of the stored counts and DD is the number of decrement steps so far. In the derivation, the combination SS + (kk + 1)·DD equals the number of activations so far. TT is the activation threshold: the row just activated is flagged if its stored count plus DD is at least TT, so that SS is then at least TT − DD. The theorems are algebraic identities in which these integer quantities are taken as positive real numbers.
-/

open Real

namespace TwoCountingIdentitiesForAMisra

/-- When the sum of counts SS falls by kk and the number of decrement steps DD rises by 1, as in a decrement step, the combination SS + (kk + 1)·DD rises by exactly 1. -/
theorem decrement_step_raises_activation_balance_by_one (kk DD SS : ℝ) (hkk : 0 < kk) (hDD : 0 < DD) (hSS : 0 < SS) :
    SS - kk + (kk + 1) * (DD + 1) - (SS + (kk + 1) * DD) = 1 := by
  ring

/-- With the sum of counts set to TT − DD, the stored count at which a row's count plus DD just reaches the threshold, the combination SS + (kk + 1)·DD equals TT + kk·DD. -/
theorem activation_balance_with_count_sum_at_flag_level (kk TT DD : ℝ) (hkk : 0 < kk) (hTT : 0 < TT) (hDD : 0 < DD) :
    TT - DD + (kk + 1) * DD = TT + kk * DD := by
  ring

end TwoCountingIdentitiesForAMisra
